import Mathlib

/-!
# Threshold and barrier in a one-coordinate model of single-vortex pinning

A weakly pinned superconducting vortex is modelled as rigid segments of length L. Each is tied to their mean position by a spring of stiffness Cs and lies in parabolic wells of stiffness Ks and period 2·xi, xi being the coherence length. Measured from a well's centre, u is the segment's position and y the spring's rest position, shifted by the current's force. Up to a constant, the energy is Cs(u−y)²/2 + Ks·u²/2 for |u| ≤ xi. The equilibrium position is umin = Cs·y/(Cs+Ks), the series stiffness is Seff = Cs·Ks/(Cs+Ks), and ym = xi(1+Ks/Cs) is a well's limiting y. In terms of L, the spring and well stiffnesses are Cf = 2·el/L and Kf = √(3·gam·L)/xi. Here el is the line tension (tilt energy el·slope²/2 per length), and gam·xi²·L is the variance of a segment's pinning energy.
-/

open Real

namespace ThresholdAndBarrierInAOne

/-- For y > 0, the slope of the parabolic pinning potential Ks·u²/2 at u = umin is Seff·y. -/
theorem pinning_slope_at_equilibrium (y Ks Cs Seff umin : ℝ) (hy : 0 < y) (hKs : 0 < Ks) (hCs : 0 < Cs)
    (eSeff : Seff = Cs * Ks / (Cs + Ks)) (eumin : umin = Cs * y / (Cs + Ks)) :
    deriv (fun u ↦ Ks * u ^ 2 / 2) umin = Seff * y := by
  subst eumin eSeff
  have hder : HasDerivAt (fun u ↦ Ks * u ^ 2 / 2) _ (Cs * y / (Cs + Ks)) :=
    (((hasDerivAt_id' _).fun_pow 2).const_mul Ks).div_const 2
  rw [hder.deriv]
  ring

/-- For y > 0, the force of the shifted spring, minus the derivative of Cs(u−y)²/2 with respect to u, equals Seff·y at u = umin. -/
theorem spring_force_at_equilibrium (y Ks Cs Seff umin : ℝ) (hy : 0 < y) (hKs : 0 < Ks) (hCs : 0 < Cs)
    (eSeff : Seff = Cs * Ks / (Cs + Ks)) (eumin : umin = Cs * y / (Cs + Ks)) :
    -deriv (fun u ↦ Cs * (u - y) ^ 2 / 2) umin = Seff * y := by
  subst eumin eSeff
  have hder : HasDerivAt (fun u ↦ Cs * (u - y) ^ 2 / 2) _ (Cs * y / (Cs + Ks)) :=
    ((((hasDerivAt_id' _).sub_const y).fun_pow 2).const_mul Cs).div_const 2
  rw [hder.deriv]
  grind

/-- For y > 0, the spring energy and the parabolic pinning energy at u = umin add up to Seff·y²/2. -/
theorem segment_energy_at_equilibrium (y Ks Cs Seff umin : ℝ) (hy : 0 < y) (hKs : 0 < Ks) (hCs : 0 < Cs)
    (eSeff : Seff = Cs * Ks / (Cs + Ks)) (eumin : umin = Cs * y / (Cs + Ks)) :
    Cs * (umin - y) ^ 2 / 2 + Ks * umin ^ 2 / 2 = Seff * y ^ 2 / 2 := by
  subst eumin eSeff
  field_simp
  ring

/-- At y = ym, the equilibrium position Cs·y/(Cs+Ks) lies at the edge of the well, u = xi. -/
theorem equilibrium_reaches_well_edge_at_limiting_y (xi Ks Cs ym : ℝ) (hxi : 0 < xi) (hKs : 0 < Ks) (hCs : 0 < Cs)
    (eym : ym = xi * (1 + Ks / Cs)) :
    Cs * ym / (Cs + Ks) = xi := by
  subst eym
  field_simp

/-- The drop in the energy Seff·y²/2 when a segment jumps from y = ym to y = ym − 2·xi equals the period 2·xi times the force Ks²·xi/(Ks+Cs). -/
theorem jump_energy_eq_period_times_force (xi Ks Cs Seff ym : ℝ) (hxi : 0 < xi) (hKs : 0 < Ks) (hCs : 0 < Cs)
    (eSeff : Seff = Cs * Ks / (Cs + Ks)) (eym : ym = xi * (1 + Ks / Cs)) :
    Seff * (ym ^ 2 - (ym - 2 * xi) ^ 2) / 2 = 2 * xi * Ks ^ 2 * xi / (Ks + Cs) := by
  subst eym eSeff
  field_simp
  ring

/-- At y = xi, the energy at the cusp between wells, u = xi, exceeds the equilibrium energy Seff·xi²/2 by Ks²·xi²/(2(Ks+Cs)). -/
theorem barrier_from_equilibrium_to_cusp (xi Ks Cs : ℝ) (hxi : 0 < xi) (hKs : 0 < Ks) (hCs : 0 < Cs) :
    Cs * (xi - xi) ^ 2 / 2 + Ks * xi ^ 2 / 2 - Cs * Ks / (Cs + Ks) * xi ^ 2 / 2 = Ks ^ 2 * xi ^ 2 / (2 * (Ks + Cs)) := by
  field_simp
  ring

/-- The derivative of the total stiffness Kf + Cf with respect to the segment length L is (Kf − 2·Cf)/(2L). -/
theorem total_stiffness_derivative_in_length (xi L gam el Cf Kf : ℝ) (hxi : 0 < xi) (hL : 0 < L) (hgam : 0 < gam) (hel : 0 < el)
    (eCf : Cf = 2 * el / L) (eKf : Kf = √(3 * gam * L) / xi) :
    deriv (fun L ↦ √(3 * gam * L) / xi + 2 * el / L) L = (Kf - 2 * Cf) / (2 * L) := by
  subst eKf eCf
  have hder : HasDerivAt (fun L ↦ √(3 * gam * L) / xi + 2 * el / L) _ L :=
    ((((hasDerivAt_id' _).const_mul (3 * gam)).sqrt (by positivity)).div_const xi).fun_add ((hasDerivAt_const _ (2 * el)).fun_div (hasDerivAt_id' _) (by positivity))
  rw [hder.deriv]
  grind

/-- When Ks = 2·Cs, the displacement Seff·xi/Cs equals 2·xi/3. -/
theorem displacement_scale_when_well_twice_as_stiff_as_spring (xi Cs : ℝ) (hxi : 0 < xi) (hCs : 0 < Cs) :
    Cs * (2 * Cs) / (Cs + 2 * Cs) * xi / Cs = 2 * xi / 3 := by
  field_simp
  ring

end ThresholdAndBarrierInAOne
